import Mathlib

/-!
# Airy stress functions of an edge dislocation near a free surface

A homogeneous, isotropic, linearly elastic solid with shear modulus G and Poisson ratio nu fills x > 0, in plane strain. The coordinate y runs along its traction-free surface x = 0. A straight edge dislocation along z, with Burgers vector of length b, passes through (x, y) = (d, 0), at depth d. Write D = G·b/(2π(1 − nu)), r₁² = (x − d)² + y² and r₂² = (x + d)² + y².

Stresses are second derivatives of an Airy function; the shear stress is −∂²φ/∂x∂y. For a Burgers vector normal to the surface, the Airy function is φ = φ_pair + χ, where φ_pair = −D·y·ln(r₁/r₂) describes the dislocation and its opposite image at (−d, 0), and χ = −2D·d·x·y/r₂² is a correction. For a Burgers vector parallel to the surface, it is φ_∥ = D·[(x − d)·ln(r₁/r₂) − 2d·x·(x + d)/r₂²]. The theorems take y > 0.
-/

open Real

namespace AiryStressFunctionsOfAnEdge

/-- At the surface x = 0, the derivative with respect to x of the Airy function φ_pair of the dislocation and its image equals 2D·d·y/(d² + y²). -/
theorem pair_airy_normal_derivative_at_surface (y d b G nu D : ℝ) (hy : 0 < y) (hd : 0 < d) (hb : 0 < b) (hG : 0 < G) (hnu : 0 < nu)
    (hne : 2 * π * (1 - nu) ≠ 0) (eD : D = G * b / (2 * π * (1 - nu))) :
    deriv (fun x ↦ (-(G * b / (2 * π * (1 - nu)))) / 2 * y * (log ((x - d) ^ 2 + y ^ 2) - log ((x + d) ^ 2 + y ^ 2))) 0 = 2 * D * d * y / (d ^ 2 + y ^ 2) := by
  subst eD
  have hder : HasDerivAt (fun x ↦ (-(G * b / (2 * π * (1 - nu)))) / 2 * y * (log ((x - d) ^ 2 + y ^ 2) - log ((x + d) ^ 2 + y ^ 2))) _ 0 :=
    ((((((hasDerivAt_id' _).sub_const d).fun_pow 2).add_const (y ^ 2)).log (by positivity)).fun_sub (((((hasDerivAt_id' _).add_const d).fun_pow 2).add_const (y ^ 2)).log (by positivity))).const_mul ((-(G * b / (2 * π * (1 - nu)))) / 2 * y)
  rw [hder.deriv]
  ring

/-- At the surface x = 0, the derivative with respect to x of the correction χ is the negative of that of φ_pair. -/
theorem correction_cancels_pair_normal_derivative_at_surface (y d b G nu : ℝ) (hy : 0 < y) (hd : 0 < d) (hb : 0 < b) (hG : 0 < G) (hnu : 0 < nu)
    (hne : (0 + d) ^ 2 + y ^ 2 ≠ 0) (hne1 : 2 * π * (1 - nu) ≠ 0) :
    deriv (fun x ↦ x * ((-2) * (G * b / (2 * π * (1 - nu))) * d * y / ((x + d) ^ 2 + y ^ 2))) 0 = -deriv (fun x ↦ (-(G * b / (2 * π * (1 - nu)))) / 2 * y * (log ((x - d) ^ 2 + y ^ 2) - log ((x + d) ^ 2 + y ^ 2))) 0 := by
  have hder1 : HasDerivAt (fun x ↦ x * ((-2) * (G * b / (2 * π * (1 - nu))) * d * y / ((x + d) ^ 2 + y ^ 2))) _ 0 :=
    (hasDerivAt_id' _).fun_mul ((hasDerivAt_const _ ((-2) * (G * b / (2 * π * (1 - nu))) * d * y)).fun_div ((((hasDerivAt_id' _).add_const d).fun_pow 2).add_const (y ^ 2)) (by positivity))
  have hder2 : HasDerivAt (fun x ↦ (-(G * b / (2 * π * (1 - nu)))) / 2 * y * (log ((x - d) ^ 2 + y ^ 2) - log ((x + d) ^ 2 + y ^ 2))) _ 0 :=
    ((((((hasDerivAt_id' _).sub_const d).fun_pow 2).add_const (y ^ 2)).log (by positivity)).fun_sub (((((hasDerivAt_id' _).add_const d).fun_pow 2).add_const (y ^ 2)).log (by positivity))).const_mul ((-(G * b / (2 * π * (1 - nu)))) / 2 * y)
  rw [hder1.deriv, hder2.deriv]
  ring

/-- At a fixed point with x > 0 and y > 0, the derivative of the complete Airy function φ_pair + χ with respect to the depth d vanishes at d = 0. -/
theorem airy_function_has_no_first_order_term_in_depth (x y b G nu : ℝ) (hx : 0 < x) (hy : 0 < y) (hb : 0 < b) (hG : 0 < G) (hnu : 0 < nu)
    (hne : 2 * π * (1 - nu) ≠ 0) (hne1 : (x + 0) ^ 2 + y ^ 2 ≠ 0) :
    deriv (fun d ↦ (-(G * b / (2 * π * (1 - nu)))) / 2 * y * (log ((x - d) ^ 2 + y ^ 2) - log ((x + d) ^ 2 + y ^ 2)) + x * ((-2) * (G * b / (2 * π * (1 - nu))) * d * y / ((x + d) ^ 2 + y ^ 2))) 0 = 0 := by
  have hder : HasDerivAt (fun d ↦ (-(G * b / (2 * π * (1 - nu)))) / 2 * y * (log ((x - d) ^ 2 + y ^ 2) - log ((x + d) ^ 2 + y ^ 2)) + x * ((-2) * (G * b / (2 * π * (1 - nu))) * d * y / ((x + d) ^ 2 + y ^ 2))) _ 0 :=
    (((((((hasDerivAt_id' _).const_sub x).fun_pow 2).add_const (y ^ 2)).log (by positivity)).fun_sub (((((hasDerivAt_id' _).const_add x).fun_pow 2).add_const (y ^ 2)).log (by positivity))).const_mul ((-(G * b / (2 * π * (1 - nu)))) / 2 * y)).fun_add (((((hasDerivAt_id' _).const_mul ((-2) * (G * b / (2 * π * (1 - nu))))).mul_const y).fun_div ((((hasDerivAt_id' _).const_add x).fun_pow 2).add_const (y ^ 2)) (by positivity)).const_mul x)
  rw [hder.deriv]
  field_simp
  ring

/-- For a Burgers vector parallel to the surface, the derivative with respect to x of the Airy function φ_∥ vanishes at the surface x = 0. -/
theorem parallel_burgers_airy_normal_derivative_vanishes_at_surface (y d b G nu : ℝ) (hy : 0 < y) (hd : 0 < d) (hb : 0 < b) (hG : 0 < G) (hnu : 0 < nu)
    (hne : 2 * π * (1 - nu) ≠ 0) (hne1 : (0 + d) ^ 2 + y ^ 2 ≠ 0) :
    deriv (fun x ↦ G * b / (2 * π * (1 - nu)) * ((x - d) / 2 * (log ((x - d) ^ 2 + y ^ 2) - log ((x + d) ^ 2 + y ^ 2)) - 2 * d * x * (x + d) / ((x + d) ^ 2 + y ^ 2))) 0 = 0 := by
  have hder : HasDerivAt (fun x ↦ G * b / (2 * π * (1 - nu)) * ((x - d) / 2 * (log ((x - d) ^ 2 + y ^ 2) - log ((x + d) ^ 2 + y ^ 2)) - 2 * d * x * (x + d) / ((x + d) ^ 2 + y ^ 2))) _ 0 :=
    (((((hasDerivAt_id' _).sub_const d).div_const 2).fun_mul ((((((hasDerivAt_id' _).sub_const d).fun_pow 2).add_const (y ^ 2)).log (by positivity)).fun_sub (((((hasDerivAt_id' _).add_const d).fun_pow 2).add_const (y ^ 2)).log (by positivity)))).fun_sub ((((hasDerivAt_id' _).const_mul (2 * d)).fun_mul ((hasDerivAt_id' _).add_const d)).fun_div ((((hasDerivAt_id' _).add_const d).fun_pow 2).add_const (y ^ 2)) (by positivity))).const_mul (G * b / (2 * π * (1 - nu)))
  rw [hder.deriv]
  field_simp
  ring

end AiryStressFunctionsOfAnEdge
